import Mathlib

/-!
# Anisotropy and the misplaced magic angle in a degenerate Q-band model

A model of zinc phthalocyanine's Q band has two degenerate excited states with perpendicular, equally strong transition dipoles, no excited-state absorption, and randomly oriented, non-rotating molecules. Pulses 1 and 2 excite, pulse 3 probes after a delay T, and field 4 is detected. The excited population decays by a factor N; in-plane alignment fades by the further factor p = exp(−T/τd), with fading time τd.

Taken as given are the pathway-summed dipole products (D₁, D₂, D₃) = N(6, 3+2p, 3+2p) for the pairings (12)(34), (13)(24), (14)(23), and the anisotropy r = (3(D₂+D₃)−2D₁)/(10D₁). Setting the magic angle between the polarisations of field pairs (1,2) and (3,4) gives the isotropic signal S_iso = 2N/3. Setting it wrongly between pairs (1,3) and (2,4) gives S_w = (3+2p)N/9. The variable ratio is S_w/S_iso. N cancels in r and ratio and is omitted.
-/

open Real

namespace AnisotropyAndTheMisplacedMagicAngle

/-- With D₁, D₂, D₃ in the proportion 6 : (3+2p) : (3+2p), the anisotropy (3(D₂+D₃) − 2D₁)/(10D₁) equals (1+2p)/10. -/
theorem anisotropy_in_terms_of_alignment_factor (p : ℝ) (hp : 0 < p) :
    (3 * (3 + 2 * p + (3 + 2 * p)) - 2 * 6) / (10 * 6) = (1 + 2 * p) / 10 := by
  ring

/-- The wrongly paired signal S_w = (3+2p)N/9 divided by the isotropic signal S_iso = 2N/3 equals (3+2p)/6. -/
theorem wrong_to_isotropic_signal_ratio_in_terms_of_alignment_factor (p ratio : ℝ) (hp : 0 < p) (eratio : ratio = (3 + 2 * p) / 9 / (2 / 3)) :
    ratio = (3 + 2 * p) / 6 := by
  subst eratio
  ring

/-- The ratio S_w/S_iso equals (1+5r)/3, where the anisotropy r is written out as (1+2p)/10. -/
theorem wrong_to_isotropic_signal_ratio_in_terms_of_anisotropy (p ratio : ℝ) (hp : 0 < p) (eratio : ratio = (3 + 2 * p) / 9 / (2 / 3)) :
    ratio = (1 + 5 * (1 + 2 * p) / 10) / 3 := by
  subst eratio
  ring

end AnisotropyAndTheMisplacedMagicAngle
